import Mathlib

/-!
# A charged sheet and a graded dielectric layer: displacement, bound charge and solvation energy error

In Gaussian units, a sheet with charge sg per area, with no field behind it, faces a grounded conductor at position Ls. The permittivity ε is 1 at negative positions, rises linearly across a layer from 0 to ws, then stays at 1+dl. At position z in the layer, es = ε(z) = 1+dl·z/ws. The integral of 1/ε from z to Ls is taken as given:

S(z) = ws·log((1+dl)/ε(z))/dl + (Ls−ws)/(1+dl).

Beyond the sheet the potential is φ(z) = 4π·sg·S(z). For a sheet located at z, the energy per area (half the charge times the potential) is 2π·sg²·S(z). Wrongly replacing ∇·(ε∇φ) by ε∇²φ in Poisson's equation gives 2π·sg²·(Ls−z)/es instead. Wrong minus correct energy is also the solvation energy error. Primes denote z-derivatives; z, Ls, ws, sg and dl are positive.
-/

open Real

namespace AChargedSheetAndAGraded

/-- At a point z of the graded layer beyond the sheet, the potential φ = 4π·sg·S satisfies ε·φ′ = −4π·sg. The displacement −ε·φ′ thus has the constant value 4π·sg there. -/
theorem displacement_constant_in_graded_layer (z Ls ws sg dl es : ℝ) (hz : 0 < z) (hLs : 0 < Ls) (hws : 0 < ws) (hsg : 0 < sg)
    (hdl : 0 < dl) (ees : es = 1 + dl * z / ws) :
    es * deriv (fun z ↦ 4 * π * sg * (ws * log ((1 + dl) / (1 + dl * z / ws)) / dl + (Ls - ws) / (1 + dl))) z = (-4) * π * sg := by
  subst ees
  have hder : HasDerivAt (fun z ↦ 4 * π * sg * (ws * log ((1 + dl) / (1 + dl * z / ws)) / dl + (Ls - ws) / (1 + dl))) _ z :=
    ((((((hasDerivAt_const _ (1 + dl)).fun_div ((((hasDerivAt_id' _).const_mul dl).div_const ws).const_add 1) (by positivity)).log (by positivity)).const_mul ws).div_const dl).add_const ((Ls - ws) / (1 + dl))).const_mul (4 * π * sg)
  rw [hder.deriv]
  field_simp
  ring

/-- At a point z of the graded layer beyond the sheet, the bound charge density ε′·φ′/(4π·ε) due to the permittivity gradient equals sg·(1/ε)′. -/
theorem gradient_bound_charge_eq_sheet_charge_mul_deriv_inverse_permittivity (z Ls ws sg dl es : ℝ) (hz : 0 < z) (hLs : 0 < Ls) (hws : 0 < ws) (hsg : 0 < sg)
    (hdl : 0 < dl) (ees : es = 1 + dl * z / ws) :
    deriv (fun z ↦ 1 + dl * z / ws) z * deriv (fun z ↦ 4 * π * sg * (ws * log ((1 + dl) / (1 + dl * z / ws)) / dl + (Ls - ws) / (1 + dl))) z / (4 * π * es) = sg * deriv (fun z ↦ 1 / (1 + dl * z / ws)) z := by
  subst ees
  have hder1 : HasDerivAt (fun z ↦ 1 + dl * z / ws) _ z :=
    (((hasDerivAt_id' _).const_mul dl).div_const ws).const_add 1
  have hder2 : HasDerivAt (fun z ↦ 4 * π * sg * (ws * log ((1 + dl) / (1 + dl * z / ws)) / dl + (Ls - ws) / (1 + dl))) _ z :=
    ((((((hasDerivAt_const _ (1 + dl)).fun_div ((((hasDerivAt_id' _).const_mul dl).div_const ws).const_add 1) (by positivity)).log (by positivity)).const_mul ws).div_const dl).add_const ((Ls - ws) / (1 + dl))).const_mul (4 * π * sg)
  have hder3 : HasDerivAt (fun z ↦ 1 / (1 + dl * z / ws)) _ z :=
    (hasDerivAt_const _ 1).fun_div ((((hasDerivAt_id' _).const_mul dl).div_const ws).const_add 1) (by positivity)
  rw [hder1.deriv, hder2.deriv, hder3.deriv]
  field_simp
  ring

/-- For a sheet at position z in the graded layer, the solvation energy error divided by 2π·sg² is (Ls−z)/ε(z) − S(z). Its derivative with respect to z is −(Ls−z)·(dl/ws)/es², where dl/ws is the slope of the permittivity. -/
theorem deriv_solvation_energy_error_wrt_sheet_position (z Ls ws dl es : ℝ) (hz : 0 < z) (hLs : 0 < Ls) (hws : 0 < ws) (hdl : 0 < dl)
    (ees : es = 1 + dl * z / ws) :
    deriv (fun z ↦ (Ls - z) / (1 + dl * z / ws) - (ws * log ((1 + dl) / (1 + dl * z / ws)) / dl + (Ls - ws) / (1 + dl))) z = (-(Ls - z)) * (dl / ws) / es ^ 2 := by
  subst ees
  have hder : HasDerivAt (fun z ↦ (Ls - z) / (1 + dl * z / ws) - (ws * log ((1 + dl) / (1 + dl * z / ws)) / dl + (Ls - ws) / (1 + dl))) _ z :=
    (((hasDerivAt_id' _).const_sub Ls).fun_div ((((hasDerivAt_id' _).const_mul dl).div_const ws).const_add 1) (by positivity)).fun_sub ((((((hasDerivAt_const _ (1 + dl)).fun_div ((((hasDerivAt_id' _).const_mul dl).div_const ws).const_add 1) (by positivity)).log (by positivity)).const_mul ws).div_const dl).add_const ((Ls - ws) / (1 + dl)))
  rw [hder.deriv]
  field_simp
  ring

end AChargedSheetAndAGraded
